import Mathlib

/-!
# Anisotropy of oxygen-passivated silicon etching in the steady state

A masked silicon trench is etched in a Cl₂–O₂ plasma. Floor and wall have independent sites. Oxygen covers bare sites at the rate Pp per site on both surfaces, and leaves covered sites at the rate La on the floor and Lb on the wall. With L the removal rate, the bare fraction b obeys db/dt = L(1−b) − Pp·b; the oxygen coverage is 1−b. Each surface recedes at its bare etch rate times b. Define p = Pp/La (reduced oxygen supply), ep = Lb/La, and ka as the ratio of bare etch rates, wall over floor. In the steady state, ρ is the ratio of bare fractions, wall over floor, the lateral-to-vertical etch ratio is ka·ρ, and the anisotropy is A = 1 − ka·ρ. In one variant the wall's passivation rate is sg·Pp instead. All parameters are positive.
-/

open Real

namespace AnisotropyOfOxygenPassivatedSiliconEtching

/-- At the bare fraction La/(Pp + La), oxygen removal and passivation on the floor cancel. -/
theorem steady_bare_fraction_balances_removal_and_passivation (Pp La : ℝ) (hPp : 0 < Pp) (hLa : 0 < La) :
    La * (1 - La / (Pp + La)) - Pp * (La / (Pp + La)) = 0 := by
  field_simp
  ring

/-- The steady bare fraction of the wall divided by that of the floor equals Lb(La + Pp)/(La(Lb + Pp)). -/
theorem bare_fraction_ratio_in_terms_of_rates (Pp La Lb : ℝ) (hPp : 0 < Pp) (hLa : 0 < La) (hLb : 0 < Lb) :
    Lb / (Pp + Lb) / (La / (Pp + La)) = Lb * (La + Pp) / (La * (Lb + Pp)) := by
  field_simp
  ring

/-- The ratio of steady bare fractions is ρ = ep(1 + p)/(ep + p), with ep = Lb/La and p = Pp/La written out. -/
theorem bare_fraction_ratio_in_dimensionless_form (Pp La Lb : ℝ) (hPp : 0 < Pp) (hLa : 0 < La) (hLb : 0 < Lb) :
    Lb / (Pp + Lb) / (La / (Pp + La)) = Lb / La * (1 + Pp / La) / (Lb / La + Pp / La) := by
  field_simp
  ring

/-- The anisotropy is the bare-surface value 1 − ka plus the oxygen term ka(1 − ep)p/(p + ep). -/
theorem anisotropy_as_bare_value_plus_oxygen_term (p ep ka : ℝ) (hp : 0 < p) (hep : 0 < ep) (hka : 0 < ka) :
    1 - ka * ep * (1 + p) / (ep + p) = 1 - ka + ka * (1 - ep) * p / (p + ep) := by
  field_simp
  ring

/-- The derivative of the anisotropy with respect to the reduced oxygen supply p is ka·ep(1 − ep)/(p + ep)². -/
theorem derivative_of_anisotropy_with_respect_to_supply (p ep ka : ℝ) (hp : 0 < p) (hep : 0 < ep) (hka : 0 < ka) :
    deriv (fun p ↦ 1 - ka * ep * (1 + p) / (ep + p)) p = ka * ep * (1 - ep) / (p + ep) ^ 2 := by
  have hder : HasDerivAt (fun p ↦ 1 - ka * ep * (1 + p) / (ep + p)) _ p :=
    ((((hasDerivAt_id' _).const_add 1).const_mul (ka * ep)).fun_div ((hasDerivAt_id' _).const_add ep) (by positivity)).const_sub 1
  rw [hder.deriv]
  ring

/-- For equal bare etch rates, the anisotropy is 1 − Lb/La times the steady wall coverage Pp/(Pp + Lb). -/
theorem anisotropy_for_equal_bare_etch_rates (Pp La Lb : ℝ) (hPp : 0 < Pp) (hLa : 0 < La) (hLb : 0 < Lb) :
    1 - Lb * (La + Pp) / (La * (Lb + Pp)) = (1 - Lb / La) * Pp / (Pp + Lb) := by
  field_simp
  ring

/-- When the wall's passivation rate is sg·Pp, its bare fraction ep/(ep + sg·p) divided by the floor's 1/(1 + p) equals the expression for ρ with ep replaced by ep/sg. -/
theorem unequal_wall_supply_rescales_removal_ratio (p ep sg : ℝ) (hp : 0 < p) (hep : 0 < ep) (hsg : 0 < sg) :
    ep / (ep + sg * p) * (1 + p) = ep / sg * (1 + p) / (ep / sg + p) := by
  field_simp

/-- The ratio ρ equals the removal-rate ratio ep times the factor 1 + (1 − ep)/(p + ep). -/
theorem bare_fraction_ratio_as_removal_ratio_times_correction (p ep : ℝ) (hp : 0 < p) (hep : 0 < ep) :
    ep * (1 + p) / (ep + p) = ep * (1 + (1 - ep) / (p + ep)) := by
  field_simp
  ring

/-- The sensitivity of ρ to the oxygen supply, −p·d(ln ρ)/dp, equals the steady wall coverage p/(p + ep) minus the steady floor coverage p/(p + 1). -/
theorem supply_sensitivity_equals_coverage_difference (p ep : ℝ) (hp : 0 < p) (hep : 0 < ep) :
    (-p) * deriv (fun p ↦ log (ep * (1 + p) / (ep + p))) p = p / (p + ep) - p / (p + 1) := by
  have hder : HasDerivAt (fun p ↦ log (ep * (1 + p) / (ep + p))) _ p :=
    ((((hasDerivAt_id' _).const_add 1).const_mul ep).fun_div ((hasDerivAt_id' _).const_add ep) (by positivity)).log (by positivity)
  rw [hder.deriv]
  field_simp
  ring

/-- The steady wall coverage minus the steady floor coverage equals (1 − ep)/(1 + ep + p + ep/p). -/
theorem coverage_difference_as_single_fraction (p ep : ℝ) (hp : 0 < p) (hep : 0 < ep) :
    p / (p + ep) - p / (p + 1) = (1 - ep) / (1 + ep + p + ep / p) := by
  field_simp
  ring

/-- At the supply p = √ep, the steady wall coverage minus the steady floor coverage equals (1 − √ep)/(1 + √ep). -/
theorem coverage_difference_at_geometric_mean_supply (ep : ℝ) (hep : 0 < ep) :
    √ep / (√ep + ep) - √ep / (√ep + 1) = (1 - √ep) / (1 + √ep) := by
  grind

end AnisotropyOfOxygenPassivatedSiliconEtching
